import Mathlib

/-!
# Zen's law and Vegard's law for a cubic alloy

An unstrained cubic alloy A₁₋ₓBₓ has the same number of atoms per cubic cell at every composition, so its atomic volume is proportional to the cube of its lattice parameter. Vegard's law makes the lattice parameter linear in the composition. Zen's law makes the atomic volume linear in it, and therefore also the cube of the lattice parameter.

The fraction of component B is x. The lattice parameters of pure A and pure B are p and q. The lattice parameter given by Vegard's law is av = (1 − x)·p + x·q, and dl = q − p is the lattice parameter of B minus that of A, taken as positive where dl appears.
-/

open Real

namespace ZenSLawAndVegardS

/-- With the end-member lattice parameters written as av − x·dl and av + (1 − x)·dl, the cube of the Zen lattice parameter equals av³ plus one term in dl² and one in dl³. There is no term linear in dl. -/
theorem zen_cube_expanded_about_vegard (x av dl : ℝ) (hx : 0 < x) (hav : 0 < av) (hdl : 0 < dl) :
    (1 - x) * (av - x * dl) ^ 3 + x * (av + (1 - x) * dl) ^ 3 = av ^ 3 + 3 * av * x * (1 - x) * dl ^ 2 + x * (1 - x) * (1 - 2 * x) * dl ^ 3 := by
  ring

/-- The cube of the Zen lattice parameter minus the cube of the Vegard lattice parameter equals x·(1 − x) times the squared difference of the end-member lattice parameters, times the weighted sum (2 − x)·p + (1 + x)·q. -/
theorem zen_cube_sub_vegard_cube (x p q : ℝ) (hx : 0 < x) (hp : 0 < p) (hq : 0 < q) :
    (1 - x) * p ^ 3 + x * q ^ 3 - ((1 - x) * p + x * q) ^ 3 = x * (1 - x) * (q - p) ^ 2 * ((2 - x) * p + (1 + x) * q) := by
  ring

end ZenSLawAndVegardS
